import Mathlib

/-!
# The local quadratic steepest-descent path

A reaction path is the steepest-descent curve dx/dt = −g on a potential energy surface in mass-weighted coordinates, where g is the gradient. The path parameter t is related to the arc length s by ds/dt = |g|. The potential is replaced by its second-order expansion about a point x₀, with axes along the eigenvectors of the Hessian H there. For two such axes a and b, la and lb are the Hessian eigenvalues, and ga and gb are the gradient components at x₀. All four are assumed positive. Xa = ga·(exp(−la·t) − 1)/la is the displacement from x₀ along axis a. In two dimensions, ds/dt along this path is √(ga²·exp(−2·la·t) + gb²·exp(−2·lb·t)). The symbol gabs is |g| at x₀, and Lq = (la·ga² + lb·gb²)/gabs² is v·Hv at x₀, where v = −g/|g| is the unit tangent.
-/

open Real

namespace TheLocalQuadraticSteepestDescentPath

/-- For positive la, ga and t, the displacement Xa = ga·(exp(−la·t) − 1)/la satisfies dXa/dt = −ga − la·Xa, the steepest-descent equation along axis a of the quadratic surface. -/
theorem local_quadratic_path_solves_descent_equation (t la ga Xa : ℝ) (ht : 0 < t) (hla : 0 < la) (hga : 0 < ga)
    (eXa : Xa = ga * (exp ((-la) * t) - 1) / la) :
    deriv (fun t ↦ ga * (exp ((-la) * t) - 1) / la) t = (-ga) - la * Xa := by
  subst eXa
  have hder : HasDerivAt (fun t ↦ ga * (exp ((-la) * t) - 1) / la) _ t :=
    ((((hasDerivAt_id' _).const_mul (-la)).exp.sub_const 1).const_mul ga).div_const la
  rw [hder.deriv]
  field_simp
  ring

/-- On the two-dimensional local quadratic path with positive eigenvalues and gradient components, the derivative of the speed ds/dt with respect to t, divided by that speed, equals −Lq = −v·Hv at t = 0. -/
theorem initial_log_derivative_of_path_speed_eq_neg_hessian_along_tangent (la lb ga gb gabs Lq : ℝ) (hla : 0 < la) (hlb : 0 < lb) (hga : 0 < ga) (hgb : 0 < gb)
    (egabs : gabs = √(ga ^ 2 + gb ^ 2)) (eLq : Lq = (la * ga ^ 2 + lb * gb ^ 2) / gabs ^ 2) :
    deriv (fun t ↦ √(ga ^ 2 * exp ((-2) * la * t) + gb ^ 2 * exp ((-2) * lb * t))) 0 / √(ga ^ 2 * exp ((-2) * la * 0) + gb ^ 2 * exp ((-2) * lb * 0)) = -Lq := by
  subst eLq egabs
  have hder : HasDerivAt (fun t ↦ √(ga ^ 2 * exp ((-2) * la * t) + gb ^ 2 * exp ((-2) * lb * t))) _ 0 :=
    ((((hasDerivAt_id' _).const_mul ((-2) * la)).exp.const_mul (ga ^ 2)).fun_add (((hasDerivAt_id' _).const_mul ((-2) * lb)).exp.const_mul (gb ^ 2))).sqrt (by positivity)
  rw [hder.deriv]
  simp
  ring

end TheLocalQuadraticSteepestDescentPath
